import Mathlib

/-!
# The exchange-correlation hole sum and exchange energy at fractional electron number

A site holds M electrons with probability 1 − w and M + 1 with probability w; na and nb are these components' densities at a point. The hole sum there is the pair density integrated over the second position, divided by the mean density, minus M + w. The components' integrated pair densities are taken as (M − 1)·na and M·nb.

For the energies (atomic units, zero coupling strength), one electron (weight 1 − w) or a singlet pair (weight w) occupies a real orbital φ, and k = ∬ φ(r)²φ(r′)²/|r − r′| dr dr′ is the self-repulsion of the orbital density. Taken as given are the mean electron repulsion wk, the Hartree energy (1 + w)²k/2, and the exchange energy −(1 + w)k/2 of the model hole −φ(r′)², which has the exact shape but sum −1.
-/

open Real

namespace TheExchangeCorrelationHoleSumAnd

/-- For M > 0, the ensemble's integrated pair density divided by the mean density n = (1 − w)·na + w·nb, minus the mean electron number M + w, equals −1 + w(1 − w)(nb − na)/n. -/
theorem hole_sum_at_fractional_electron_number (w M na nb : ℝ) (hw : 0 < w) (hM : 0 < M) (hna : 0 < na) (hnb : 0 < nb)
    (hne : (1 - w) * na + w * nb ≠ 0) :
    ((1 - w) * (M - 1) * na + w * M * nb) / ((1 - w) * na + w * nb) - (M + w) = (-1) + w * (1 - w) * (nb - na) / ((1 - w) * na + w * nb) := by
  field_simp
  ring

/-- The mean electron repulsion wk minus the Hartree energy (1 + w)²k/2 equals the exact exchange energy −(1 + w²)k/2. -/
theorem exchange_energy_eq_repulsion_minus_hartree (w k : ℝ) (hw : 0 < w) (hk : 0 < k) :
    w * k - (1 + w) ^ 2 * k / 2 = (-(1 + w ^ 2)) * k / 2 := by
  ring

/-- The exchange energy −(1 + w)k/2 of the model hole with sum −1, minus the exact exchange energy −(1 + w²)k/2, equals −w(1 − w)k/2. -/
theorem exchange_energy_error_of_model_hole (w k : ℝ) (hw : 0 < w) (hk : 0 < k) :
    (-(1 + w)) * k / 2 + (1 + w ^ 2) * k / 2 = (-w) * (1 - w) * k / 2 := by
  ring

/-- At fixed k, the Hartree plus exchange energy of the model hole, w(1 + w)k/2, has derivative (1/2 + w)k with respect to w. -/
theorem slope_of_model_hartree_plus_exchange_energy (w k : ℝ) (hw : 0 < w) (hk : 0 < k) :
    deriv (fun w ↦ w * (1 + w) * k / 2) w = (1 / 2 + w) * k := by
  have hder : HasDerivAt (fun w ↦ w * (1 + w) * k / 2) _ w :=
    (((hasDerivAt_id' _).fun_mul ((hasDerivAt_id' _).const_add 1)).mul_const k).div_const 2
  rw [hder.deriv]
  ring

end TheExchangeCorrelationHoleSumAnd
